import Mathlib

/-!
# Substrate noise from a through-silicon via: ramp response and inference of R and C

A through-silicon via couples through a constant liner capacitance to a silicon body node, which a constant guard-ring resistance connects to ground. The via voltage ramps linearly from 0 to V in a duration T, and the body node starts at 0 V. At time t after the ramp starts, the body voltage is body, and tau is the time constant, resistance times capacitance.

The ratio tau/T is x. The peak body voltage divided by V is gx = g(x) = x[1 − exp(−1/x)], and gp is the closed form of dg/dx. Sx is the closed form of the relative change of tau per relative change of peak voltage, at fixed V and T.

T1 and T2 are the time constants without and with a known resistor P added from the body node to ground. From them follow the guard-ring resistance Rsym = P(T1/T2 − 1) and the liner capacitance Csym = T1/Rsym.
-/

open Real

namespace SubstrateNoiseFromAThroughSilicon

/-- The body voltage v(t) = V(τ/T)[1 − exp(−t/τ)] satisfies the ramp equation τ dv/dt + v = Vτ/T. -/
theorem body_voltage_satisfies_ramp_equation (t tau T V body : ℝ) (ht : 0 < t) (htau : 0 < tau) (hT : 0 < T) (hV : 0 < V)
    (ebody : body = V * tau / T * (1 - exp ((-t) / tau))) :
    tau * deriv (fun t ↦ V * tau / T * (1 - exp ((-t) / tau))) t + body = V * tau / T := by
  subst ebody
  have hder : HasDerivAt (fun t ↦ V * tau / T * (1 - exp ((-t) / tau))) _ t :=
    (((hasDerivAt_id' _).fun_neg.div_const tau).exp.const_sub 1).const_mul (V * tau / T)
  rw [hder.deriv]
  field_simp
  ring

/-- The normalized peak voltage g(x) = x[1 − exp(−1/x)] has the derivative 1 − (1 + 1/x) exp(−1/x) with respect to x. -/
theorem deriv_normalized_peak_voltage (x gp : ℝ) (hx : 0 < x) (egp : gp = 1 - (1 + 1 / x) * exp ((-1) / x)) :
    deriv (fun x ↦ x * (1 - exp ((-1) / x))) x = gp := by
  subst egp
  have hder : HasDerivAt (fun x ↦ x * (1 - exp ((-1) / x))) _ x :=
    (hasDerivAt_id' _).fun_mul (((hasDerivAt_const _ (-1)).fun_div (hasDerivAt_id' _) (by positivity)).exp.const_sub 1)
  rw [hder.deriv]
  field_simp
  ring

/-- The relative sensitivity of the time constant to the peak voltage, g/(x dg/dx), equals [1 − exp(−1/x)] / [1 − (1 + 1/x) exp(−1/x)]. -/
theorem time_constant_sensitivity_to_peak_voltage (x Sx gx : ℝ) (hx : 0 < x) (hne : 1 - (1 + 1 / x) * exp ((-1) / x) ≠ 0)
    (hne1 : x * deriv (fun x ↦ x * (1 - exp ((-1) / x))) x ≠ 0)
    (eSx : Sx = (1 - exp ((-1) / x)) / (1 - (1 + 1 / x) * exp ((-1) / x)))
    (egx : gx = x * (1 - exp ((-1) / x))) :
    gx / (x * deriv (fun x ↦ x * (1 - exp ((-1) / x))) x) = Sx := by
  subst egx eSx
  have hder : HasDerivAt (fun x ↦ x * (1 - exp ((-1) / x))) _ x :=
    (hasDerivAt_id' _).fun_mul (((hasDerivAt_const _ (-1)).fun_div (hasDerivAt_id' _) (by positivity)).exp.const_sub 1)
  rw [hder.deriv]
  field_simp
  ring

/-- The relative sensitivity of the inferred guard-ring resistance to T1, at fixed T2 and P, is T1/(T1 − T2). -/
theorem resistance_sensitivity_to_first_time_constant (T1 T2 P Rsym : ℝ) (hT1 : 0 < T1) (hT2 : 0 < T2) (hP : 0 < P) (hne : Rsym ≠ 0)
    (hne1 : T1 - T2 ≠ 0) (eRsym : Rsym = P * (T1 / T2 - 1)) :
    T1 * deriv (fun T1 ↦ P * (T1 / T2 - 1)) T1 / Rsym = T1 / (T1 - T2) := by
  subst eRsym
  have hder : HasDerivAt (fun T1 ↦ P * (T1 / T2 - 1)) _ T1 :=
    (((hasDerivAt_id' _).div_const T2).sub_const 1).const_mul P
  rw [hder.deriv]
  field_simp

/-- The relative sensitivity of the inferred guard-ring resistance to T2, at fixed T1 and P, is −T1/(T1 − T2). -/
theorem resistance_sensitivity_to_second_time_constant (T1 T2 P Rsym : ℝ) (hT1 : 0 < T1) (hT2 : 0 < T2) (hP : 0 < P) (hne : Rsym ≠ 0)
    (hne1 : T1 - T2 ≠ 0) (eRsym : Rsym = P * (T1 / T2 - 1)) :
    T2 * deriv (fun T2 ↦ P * (T1 / T2 - 1)) T2 / Rsym = (-T1) / (T1 - T2) := by
  subst eRsym
  have hder : HasDerivAt (fun T2 ↦ P * (T1 / T2 - 1)) _ T2 :=
    (((hasDerivAt_const _ T1).fun_div (hasDerivAt_id' _) (by positivity)).sub_const 1).const_mul P
  rw [hder.deriv]
  field_simp
  ring

/-- The relative sensitivity of the inferred liner capacitance to T1, at fixed T2 and P, is −T2/(T1 − T2). -/
theorem capacitance_sensitivity_to_first_time_constant (T1 T2 P Rsym Csym : ℝ) (hT1 : 0 < T1) (hT2 : 0 < T2) (hP : 0 < P) (hne : Rsym ≠ 0)
    (hne1 : Csym ≠ 0) (hne2 : P * (T1 / T2 - 1) ≠ 0) (hne3 : T1 - T2 ≠ 0)
    (eRsym : Rsym = P * (T1 / T2 - 1)) (eCsym : Csym = T1 / Rsym) :
    T1 * deriv (fun T1 ↦ T1 / (P * (T1 / T2 - 1))) T1 / Csym = (-T2) / (T1 - T2) := by
  subst eCsym eRsym
  have hder : HasDerivAt (fun T1 ↦ T1 / (P * (T1 / T2 - 1))) _ T1 :=
    (hasDerivAt_id' _).fun_div ((((hasDerivAt_id' _).div_const T2).sub_const 1).const_mul P) hne2
  rw [hder.deriv]
  field_simp
  ring

/-- The relative sensitivity of the inferred liner capacitance to T2, at fixed T1 and P, is T1/(T1 − T2). -/
theorem capacitance_sensitivity_to_second_time_constant (T1 T2 P Rsym Csym : ℝ) (hT1 : 0 < T1) (hT2 : 0 < T2) (hP : 0 < P) (hne : Rsym ≠ 0)
    (hne1 : Csym ≠ 0) (hne2 : P * (T1 / T2 - 1) ≠ 0) (hne3 : T1 - T2 ≠ 0)
    (eRsym : Rsym = P * (T1 / T2 - 1)) (eCsym : Csym = T1 / Rsym) :
    T2 * deriv (fun T2 ↦ T1 / (P * (T1 / T2 - 1))) T2 / Csym = T1 / (T1 - T2) := by
  subst eCsym eRsym
  have hder : HasDerivAt (fun T2 ↦ T1 / (P * (T1 / T2 - 1))) _ T2 :=
    (hasDerivAt_const _ T1).fun_div ((((hasDerivAt_const _ T1).fun_div (hasDerivAt_id' _) (by positivity)).sub_const 1).const_mul P) hne2
  rw [hder.deriv]
  field_simp
  ring

end SubstrateNoiseFromAThroughSilicon
